import Mathlib

/-!
# Hydrogen diffusion from broken Si–H bonds: interface and oxide identities

Si–H bonds break at a silicon–dielectric interface x=0, and the freed hydrogen atoms diffuse into x>0. In quasi-equilibrium, far from saturation, the broken-bond density N times the interface hydrogen concentration equals a constant Ks.

For a uniform medium, Ds is the diffusivity, and Na, Nb are the values of N in two solutions at the same time. The amount W of hydrogen beyond depth x satisfies W=N and ∂W/∂x=−Ks/N at x=0.

For an oxide of thickness dd under a gate, Ds is the oxide diffusivity, qq=√(p/Ds) with p the Laplace variable for time, and rr=s√(D_g/Ds), with gate diffusivity D_g and gate-to-oxide partition ratio s. With no initial hydrogen, the Laplace-transformed oxide concentration, divided by its value at x=dd, is f(x) = cosh(qq(dd−x)) + rr·sinh(qq(dd−x)).
-/

open Real

namespace HydrogenDiffusionFromBrokenSiH

/-- For the difference w of W between two solutions, with interface values w = Na − Nb and ∂w/∂x = −Ks/Na + Ks/Nb, the boundary term −Ds·w·∂w/∂x equals −Ds·Ks·(Na − Nb)²/(Na·Nb). -/
theorem interface_term_for_difference_of_two_solutions (Ds Ks Na Nb : ℝ) (hDs : 0 < Ds) (hKs : 0 < Ks) (hNa : 0 < Na) (hNb : 0 < Nb) :
    (-Ds) * (Na - Nb) * ((-Ks) / Na + Ks / Nb) = (-Ds) * Ks * (Na - Nb) ^ 2 / (Na * Nb) := by
  field_simp
  ring

/-- The diffusive flux −Ds·f′(x) of the normalized oxide profile equals rr·Ds·qq at the oxide–gate boundary x = dd. -/
theorem oxide_profile_flux_at_gate (Ds rr dd qq : ℝ) (hDs : 0 < Ds) (hrr : 0 < rr) (hdd : 0 < dd) (hqq : 0 < qq) :
    (-Ds) * deriv (fun x ↦ cosh (qq * (dd - x)) + rr * sinh (qq * (dd - x))) dd = rr * Ds * qq := by
  have hder : HasDerivAt (fun x ↦ cosh (qq * (dd - x)) + rr * sinh (qq * (dd - x))) _ dd :=
    (((hasDerivAt_id' _).const_sub dd).const_mul qq).cosh.fun_add ((((hasDerivAt_id' _).const_sub dd).const_mul qq).sinh.const_mul rr)
  rw [hder.deriv]
  simp
  ring

/-- For the oxide profile, the ratio −f′(0)/(qq²·f(0)), which stands for the transformed broken-bond density over the transformed interface concentration, equals (rr + tanh(qq·dd))/(qq·(1 + rr·tanh(qq·dd))). -/
theorem oxide_profile_response_ratio_at_interface (rr dd qq : ℝ) (hrr : 0 < rr) (hdd : 0 < dd) (hqq : 0 < qq)
    (hne : qq ^ 2 * (cosh (qq * (dd - 0)) + rr * sinh (qq * (dd - 0))) ≠ 0) :
    (-deriv (fun x ↦ cosh (qq * (dd - x)) + rr * sinh (qq * (dd - x))) 0) / (qq ^ 2 * (cosh (qq * (dd - 0)) + rr * sinh (qq * (dd - 0)))) = (rr + tanh (qq * dd)) / (qq * (1 + rr * tanh (qq * dd))) := by
  have hder : HasDerivAt (fun x ↦ cosh (qq * (dd - x)) + rr * sinh (qq * (dd - x))) _ 0 :=
    (((hasDerivAt_id' _).const_sub dd).const_mul qq).cosh.fun_add ((((hasDerivAt_id' _).const_sub dd).const_mul qq).sinh.const_mul rr)
  rw [hder.deriv]
  simp only [Real.sinh_eq, Real.cosh_eq, Real.tanh_eq_sinh_div_cosh]
  field_simp
  ring

end HydrogenDiffusionFromBrokenSiH
